import Mathlib

/-!
# Collective decay of three excited atoms on an equilateral triangle

Three two-level atoms with decay rate Γ form an equilateral triangle, dipoles normal to its plane. They start fully excited (state E) and follow the Born–Markov master equation.

For an atom pair, x is 2π·distance/wavelength. Its dissipative coupling divided by Γ is γ⊥ = (3/2)[(1/x−1/x³)·sin(x)+cos(x)/x²] for dipoles perpendicular to the pair axis and γ∥ = 3[sin(x)/x³−cos(x)/x²] for parallel ones. The triangle's γ⊥ is gg, and tau is Γ·time.

The two-excitation states split into the symmetric state B₂ and its orthogonal complement D₂. These rates, in units of Γ, are premises: E feeds B₂ at 1+2gg and D₂ at 2(1−gg); the total decay rates of E, B₂, D₂ are 3, 2+2gg, 2−gg. Their populations are pE, pB2, pD2. The factors fB2 and fD2 are [exp(−a·tau)−exp(−3·tau)]/(3−a) with a = 2+2gg and a = 2−gg, respectively. The decay matrix has eigenvalues 1+2gg (once) and 1−gg (twice).
-/

open Real

namespace CollectiveDecayOfThreeExcitedAtoms

/-- For x > 0, the squares of the coefficients of sin x and cos x in (2/3)γ⊥ add up to 1/x² − (x² − 1)/x⁶. -/
theorem perpendicular_coupling_squared_coefficients_sum (x : ℝ) (hx : 0 < x) :
    (1 / x - 1 / x ^ 3) ^ 2 + 1 / x ^ 4 = 1 / x ^ 2 - (x ^ 2 - 1) / x ^ 6 := by
  field_simp
  ring

/-- For x > 0, the squares of the coefficients of sin x and cos x in γ∥ add up to (3/(2x))² times 4(1 + x²)/x⁴. -/
theorem parallel_coupling_squared_coefficients_sum (x : ℝ) (hx : 0 < x) :
    9 / x ^ 6 + 9 / x ^ 4 = 9 / (4 * x ^ 2) * 4 * (1 + x ^ 2) / x ^ 4 := by
  field_simp

/-- For tau > 0, gg > 0 and gg ≠ 1/2, the population pB2 = (1 + 2gg)·fB2 satisfies its rate equation. Its derivative with respect to tau is the gain (1 + 2gg)·pE, with pE = exp(−3·tau), minus the loss (2 + 2gg)·pB2. -/
theorem b2_population_solves_rate_equation (tau gg fB2 pB2 pE : ℝ) (htau : 0 < tau) (hgg : 0 < gg) (hne : 3 - (2 + 2 * gg) ≠ 0)
    (efB2 : fB2 = (exp ((-(2 + 2 * gg)) * tau) - exp ((-3) * tau)) / (3 - (2 + 2 * gg)))
    (epB2 : pB2 = (1 + 2 * gg) * fB2) (epE : pE = exp ((-3) * tau)) :
    deriv (fun tau ↦ (1 + 2 * gg) * ((exp ((-(2 + 2 * gg)) * tau) - exp ((-3) * tau)) / (3 - (2 + 2 * gg)))) tau = (1 + 2 * gg) * pE - (2 + 2 * gg) * pB2 := by
  subst epE epB2 efB2
  have hder : HasDerivAt (fun tau ↦ (1 + 2 * gg) * ((exp ((-(2 + 2 * gg)) * tau) - exp ((-3) * tau)) / (3 - (2 + 2 * gg)))) _ tau :=
    ((((hasDerivAt_id' _).const_mul (-(2 + 2 * gg))).exp.fun_sub ((hasDerivAt_id' _).const_mul (-3)).exp).div_const (3 - (2 + 2 * gg))).const_mul (1 + 2 * gg)
  rw [hder.deriv]
  grind

/-- For tau > 0 and gg > 0, the population pD2 = 2(1 − gg)·fD2 satisfies its rate equation. Its derivative with respect to tau is the gain 2(1 − gg)·pE, with pE = exp(−3·tau), minus the loss (2 − gg)·pD2. -/
theorem d2_population_solves_rate_equation (tau gg fD2 pD2 pE : ℝ) (htau : 0 < tau) (hgg : 0 < gg) (hne : 3 - (2 - gg) ≠ 0)
    (efD2 : fD2 = (exp ((-(2 - gg)) * tau) - exp ((-3) * tau)) / (3 - (2 - gg)))
    (epD2 : pD2 = 2 * (1 - gg) * fD2) (epE : pE = exp ((-3) * tau)) :
    deriv (fun tau ↦ 2 * (1 - gg) * ((exp ((-(2 - gg)) * tau) - exp ((-3) * tau)) / (3 - (2 - gg)))) tau = 2 * (1 - gg) * pE - (2 - gg) * pD2 := by
  subst epE epD2 efD2
  have hder : HasDerivAt (fun tau ↦ 2 * (1 - gg) * ((exp ((-(2 - gg)) * tau) - exp ((-3) * tau)) / (3 - (2 - gg)))) _ tau :=
    ((((hasDerivAt_id' _).const_mul (-(2 - gg))).exp.fun_sub ((hasDerivAt_id' _).const_mul (-3)).exp).div_const (3 - (2 - gg))).const_mul (2 * (1 - gg))
  rw [hder.deriv]
  field_simp
  ring

/-- For gg > 0, the total decay rates of B₂ and D₂, weighted by the probabilities (1 + 2gg)/3 and 2(1 − gg)/3 that the first photon leaves the atoms there, add up to 2(1 + gg²) in units of Γ. -/
theorem mean_emission_rate_after_first_photon (gg : ℝ) (hgg : 0 < gg) :
    (1 + 2 * gg) / 3 * (2 + 2 * gg) + 2 * (1 - gg) / 3 * (2 - gg) = 2 * (1 + gg ^ 2) := by
  ring

/-- For gg > 0, the ratio of the mean emission rate 2(1 + gg²) just after the first photon to the rate 3 before it equals 1 + (2gg² − 1)/3. -/
theorem emission_rate_ratio_across_first_photon (gg : ℝ) (hgg : 0 < gg) :
    2 * (1 + gg ^ 2) / 3 = 1 + (2 * gg ^ 2 - 1) / 3 := by
  ring

/-- For gg > 0, the deviations 2gg, −gg and −gg of the decay matrix's eigenvalues from their mean 1, in units of Γ, have mean square 2gg². -/
theorem triangle_decay_eigenvalue_variance (gg : ℝ) (hgg : 0 < gg) :
    ((2 * gg) ^ 2 + 2 * (-gg) ^ 2) / 3 = 2 * gg ^ 2 := by
  ring

end CollectiveDecayOfThreeExcitedAtoms
